import Mathlib

/-!
# Inclined field plate over a depleted film with constant lateral field

A fully depleted n-type film of thickness h and uniform donor density Nd lies under a dielectric of permittivity ed, which is covered by a conducting plate at zero potential. The dielectric and its interface with the film hold no charge, and no vertical displacement enters the film from below. q is the elementary charge and ey the film's permittivity for vertical fields. x > 0 is the lateral distance from the point where the potential of the film's top surface is zero, and y is the height above that surface. The potential rises along x at the constant rate F0 in the film. Its depth-dependent part there is −q·Nd·(y² + 2·h·y)/(2·ey). The dielectric has the thickness ed·F0·x/(q·Nd·h), and its potential is F0·x·(1 − y/thickness).
-/

open Real

namespace InclinedFieldPlateOverADepleted

/-- At the bottom of the film, y = −h, the depth-dependent part of the potential equals q·Nd·h²/(2·ey). -/
theorem film_bottom_potential_offset (h q Nd ey : ℝ) (hh : 0 < h) (hq : 0 < q) (hNd : 0 < Nd) (hey : 0 < ey) :
    (-q) * Nd * ((-h) ^ 2 + 2 * h * (-h)) / (2 * ey) = q * Nd * h ^ 2 / (2 * ey) := by
  ring

/-- The upward displacement in the dielectric equals the film's donor charge per unit area, q·Nd·h. -/
theorem dielectric_vertical_displacement_eq_film_charge (x h q Nd ed F0 y : ℝ) (hx : 0 < x) (hh : 0 < h) (hq : 0 < q) (hNd : 0 < Nd)
    (hed : 0 < ed) (hF0 : 0 < F0) :
    (-ed) * deriv (fun y ↦ F0 * x * (1 - y / (ed * F0 * x / (q * Nd * h)))) y = q * Nd * h := by
  have hder : HasDerivAt (fun y ↦ F0 * x * (1 - y / (ed * F0 * x / (q * Nd * h)))) _ y :=
    (((hasDerivAt_id' _).div_const (ed * F0 * x / (q * Nd * h))).const_sub 1).const_mul (F0 * x)
  rw [hder.deriv]
  field_simp

/-- For a surface element parallel to the plate, the upward displacement flux per unit horizontal length and unit width is q·Nd·h·(1 + s²). Here s is the plate slope, the derivative of the dielectric thickness with respect to x. -/
theorem displacement_flux_through_plate_slope (x h q Nd ed F0 y : ℝ) (hx : 0 < x) (hh : 0 < h) (hq : 0 < q) (hNd : 0 < Nd)
    (hed : 0 < ed) (hF0 : 0 < F0) :
    ed * deriv (fun x ↦ F0 * x * (1 - y / (ed * F0 * x / (q * Nd * h)))) x * deriv (fun x ↦ ed * F0 * x / (q * Nd * h)) x - ed * deriv (fun y ↦ F0 * x * (1 - y / (ed * F0 * x / (q * Nd * h)))) y = q * Nd * h * (1 + (deriv (fun x ↦ ed * F0 * x / (q * Nd * h)) x) ^ 2) := by
  have hder1 : HasDerivAt (fun x ↦ F0 * x * (1 - y / (ed * F0 * x / (q * Nd * h)))) _ x :=
    ((hasDerivAt_id' _).const_mul F0).fun_mul (((hasDerivAt_const _ y).fun_div (((hasDerivAt_id' _).const_mul (ed * F0)).div_const (q * Nd * h)) (by positivity)).const_sub 1)
  have hder2 : HasDerivAt (fun x ↦ ed * F0 * x / (q * Nd * h)) _ x :=
    ((hasDerivAt_id' _).const_mul (ed * F0)).div_const (q * Nd * h)
  have hder3 : HasDerivAt (fun y ↦ F0 * x * (1 - y / (ed * F0 * x / (q * Nd * h)))) _ y :=
    (((hasDerivAt_id' _).div_const (ed * F0 * x / (q * Nd * h))).const_sub 1).const_mul (F0 * x)
  rw [hder1.deriv, hder2.deriv, hder3.deriv]
  field_simp
  ring

end InclinedFieldPlateOverADepleted
